import Mathlib

/-!
# Onset of donor filling in a delta-doped AlGaO/Ga₂O₃ transistor

An (AlₓGa₁₋ₓ)₂O₃ barrier between a gate and a Ga₂O₃ buffer contains a thin sheet of N0 donors per area. The sheet lies at the distance d1 from the gate and s from the heterojunction, where the channel electrons collect. Both oxides have the permittivity ep, and q is the elementary charge. The gate barrier is ph in volts, the conduction band edge steps down by the energy dE from barrier to buffer, and the donor level lies Eb below the local band edge.

Energies are measured from the channel Fermi level. Occupations are those of the zero-temperature limit, and the confinement and Fermi energies of the channel electrons are neglected. VTs is the threshold voltage with all donors ionised. Vis and nis are the gate voltage and the channel electron density per area at which the donor level reaches the Fermi level.
-/

open Real

namespace OnsetOfDonorFillingInA

/-- With all donors ionised, at the gate voltage Vis and the channel density nis, the conduction band edge at the donor sheet lies exactly the donor binding energy Eb above the channel Fermi level. -/
theorem band_edge_at_donor_sheet_eq_binding_energy (q ep N0 d1 s ph dE Eb VTs Vis nis : ℝ) (hq : 0 < q) (hep : 0 < ep) (hN0 : 0 < N0)
    (hd1 : 0 < d1) (hs : 0 < s) (hph : 0 < ph) (hdE : 0 < dE) (hEb : 0 < Eb)
    (eVTs : VTs = ph - dE / q - q * N0 * d1 / ep)
    (eVis : Vis = VTs + (dE - Eb) * (d1 + s) / (q * s))
    (enis : nis = ep * (dE - Eb) / (q ^ 2 * s)) :
    q * ph - q * Vis + q ^ 2 * (nis - N0) * d1 / ep = Eb := by
  subst enis eVis eVTs
  field_simp
  ring

/-- The density of ionised donors that holds the donor level at the Fermi level equals the full donor density N0 at the gate voltage Vis. -/
theorem ionised_donor_density_eq_total_at_onset (q ep N0 d1 s ph dE Eb VTs Vis : ℝ) (hq : 0 < q) (hep : 0 < ep) (hN0 : 0 < N0)
    (hd1 : 0 < d1) (hs : 0 < s) (hph : 0 < ph) (hdE : 0 < dE) (hEb : 0 < Eb)
    (eVTs : VTs = ph - dE / q - q * N0 * d1 / ep)
    (eVis : Vis = VTs + (dE - Eb) * (d1 + s) / (q * s)) :
    ep * (dE - Eb) / (q ^ 2 * s) - ep * (Vis - ph + Eb / q) / (q * d1) = N0 := by
  subst eVis eVTs
  field_simp
  ring

end OnsetOfDonorFillingInA
